import Mathlib

/-!
# Oxygen coverage and the threshold for a rate peak in volatile-oxide etching

Oxygen covers a fraction θ of the equivalent sites on a metal surface. It adsorbs on empty sites at the temperature-independent rate aa (sticking probability times arrival rate per site). Adsorbed oxygen forms a volatile oxide with first-order rate constant kr = ν_r·exp(−E_r/(k_B·T)) or desorbs with first-order rate constant kd = ν_d·exp(−E_d/(k_B·T)), where T is the temperature, the prefactors are constant and 0 < E_r < E_d. The steady state obeys aa·(1 − θ) = (kr + kd)·θ, and the etch rate is proportional to kr·θ.

The symbol w is the ratio ν_d/aa of desorption prefactor to adsorption rate. With δ = 1 − E_r/E_d and L = ln(w·δ/(1 − δ)), the etch rate peaks at k_B·T = E_d/L provided L > 0; this formula is taken as given. In the second theorem, 1/(1 + w) is a value of δ.
-/

open Real

namespace OxygenCoverageAndTheThresholdFor

/-- At the coverage θ = aa/(aa + kd + kr), adsorption on empty sites, aa·(1 − θ), equals the loss of oxygen by oxide formation and desorption, (kr + kd)·θ. -/
theorem steady_coverage_balances_adsorption_and_loss (aa kr kd : ℝ) (haa : 0 < aa) (hkr : 0 < kr) (hkd : 0 < kd) :
    aa * (1 - aa / (aa + kd + kr)) = (kr + kd) * aa / (aa + kd + kr) := by
  field_simp
  ring

/-- At δ = 1/(1 + w), the argument w·δ/(1 − δ) of the logarithm L in the peak-temperature formula equals 1. -/
theorem peak_log_argument_eq_one_at_threshold (w : ℝ) (hw : 0 < w) (hne : 1 - 1 / (1 + w) ≠ 0) :
    w * (1 / (1 + w)) / (1 - 1 / (1 + w)) = 1 := by
  grind

end OxygenCoverageAndTheThresholdFor
